import Mathlib

/-!
# Splitting the imaginary-time propagator: a midpoint sum and the corrected harmonic potential

A hydrogen atom of mass m has Hamiltonian T + V. Its imaginary-time propagator exp(−h(T + V)), with step h an inverse energy, is approximated by alternating factors exp(−aᵢhT) and exp(−bᵢhV). For three potential factors, b1, b2, b3 are their real coefficients, assumed to sum to 1, and m1, m2, m3 are the midpoints between successive running sums 0, b1, b1 + b2, 1.

In the five-factor product with potential coefficients 1/6, 2/3, 1/6 and kinetic coefficients 1/2, 1/2, a commutator correction replaces V in the middle factor by V + ħ²h²|∇V|²/(48m); this form is taken as given. For one Cartesian coordinate q of a harmonic well of angular frequency ω, y = q√(mω/ħ) is the dimensionless position and x = hħω the dimensionless step. In units of ħω the potential is y²/2, and deriv is its derivative with respect to y.
-/

open Real

namespace SplittingTheImaginaryTimePropagatorA

/-- For three real potential coefficients bᵢ of any sign that sum to 1, with mᵢ the midpoints of their running sums, the sum of bᵢ(mᵢ² + bᵢ²/12) equals 1/3. -/
theorem three_factor_midpoint_sum_eq_one_third (b1 b2 b3 m1 m2 m3 : ℝ) (eb3 : b3 = 1 - b1 - b2) (em1 : m1 = b1 / 2)
    (em2 : m2 = b1 + b2 / 2) (em3 : m3 = 1 - b3 / 2) :
    b1 * (m1 ^ 2 + b1 ^ 2 / 12) + b2 * (m2 ^ 2 + b2 ^ 2 / 12) + b3 * (m3 ^ 2 + b3 ^ 2 / 12) = 1 / 3 := by
  subst em3 em2 em1 eb3
  ring

/-- For positive step x and position y, adding x²/48 times the squared derivative of the harmonic potential y²/2 to that potential multiplies it by 1 + x²/24. -/
theorem gradient_correction_rescales_harmonic_potential (x y : ℝ) (hx : 0 < x) (hy : 0 < y) :
    y ^ 2 / 2 + x ^ 2 * (deriv (fun y ↦ y ^ 2 / 2) y) ^ 2 / 48 = (1 + x ^ 2 / 24) * y ^ 2 / 2 := by
  have hder : HasDerivAt (fun y ↦ y ^ 2 / 2) _ y :=
    ((hasDerivAt_id' _).fun_pow 2).div_const 2
  rw [hder.deriv]
  ring

end SplittingTheImaginaryTimePropagatorA
